import Mathlib

/-!
# Void around a particle trapped between two bonded wafers: plate stiffnesses in series

Two wafers, modelled as linear elastic Kirchhoff plates, are bonded outside a circle of radius R and held apart at its centre by a rigid point particle. Deflections are axisymmetric, with zero slope at the centre and rim. Equilibrium minimises bending plus interface energy.

Da and Db are the plates' bending stiffnesses; ka and kb are their curvature sums w″ + w′/r, where w is each plate's deflection away from the interface and primes denote derivatives in the radius r. The gap's curvature sum is ka + kb, and the series stiffness is Dₛ = Da·Db/(Da + Db). Minimisation, not proved here, gives R⁴ = 8·Dₛ·Hs²/Ws, with Hs the central gap and Ws the work of adhesion per unit area, both faces counted. Identical wafers have Young's modulus Es, thickness hs, Poisson ratio nus and stiffness Es·hs³/[12(1 − nus²)] each; Dₛ is half of this.
-/

open Real

namespace VoidAroundAParticleTrappedBetween

/-- For positive stiffnesses, the sum of the two plates' bending terms, Da·ka² + Db·kb², equals the series stiffness times the squared curvature sum of the gap, plus the mismatch term (Da·ka − Db·kb)²/(Da + Db). -/
theorem bending_terms_eq_series_term_add_mismatch_term (Da Db ka kb : ℝ) (hDa : 0 < Da) (hDb : 0 < Db) :
    Da * ka ^ 2 + Db * kb ^ 2 = Da * Db / (Da + Db) * (ka + kb) ^ 2 + (Da * ka - Db * kb) ^ 2 / (Da + Db) := by
  field_simp
  ring

/-- Let the plates with positive stiffnesses Da and Db take the shares Db/(Da + Db) and Da/(Da + Db) of the gap, respectively. Their squared shares, each weighted by the plate's own stiffness, add up to the series stiffness. -/
theorem stiffness_weighted_squared_shares_eq_series_stiffness (Da Db : ℝ) (hDa : 0 < Da) (hDb : 0 < Db) :
    Da * (Db / (Da + Db)) ^ 2 + Db * (Da / (Da + Db)) ^ 2 = Da * Db / (Da + Db) := by
  field_simp
  ring

/-- With Dₛ set to half the stiffness of one wafer, the expression 8·Dₛ·Hs²/Ws for the fourth power of the void radius equals Es·hs³·Hs²/[3(1 − nus²)·Ws]. All parameters are taken positive, with nus² ≠ 1. -/
theorem void_radius_fourth_power_expression_for_identical_wafers (Hs Ws Es hs nus : ℝ) (hHs : 0 < Hs) (hWs : 0 < Ws) (hEs : 0 < Es) (hhs : 0 < hs)
    (hnus : 0 < nus) (hne : 12 * (1 - nus ^ 2) ≠ 0) (hne1 : 3 * (1 - nus ^ 2) * Ws ≠ 0) :
    8 * (Es * hs ^ 3 / (12 * (1 - nus ^ 2)) / 2) * Hs ^ 2 / Ws = Es * hs ^ 3 * Hs ^ 2 / (3 * (1 - nus ^ 2) * Ws) := by
  field_simp
  ring

end VoidAroundAParticleTrappedBetween
